import Mathlib

/-!
# Oxide traps and 1/f noise in a transistor: calculus steps

Oxide traps, each empty or holding one electron, exchange electrons by elastic tunnelling with a transistor channel in thermal equilibrium. A channel state of energy En is occupied with probability p = 1/(1 + exp((En − ms)/th)), where ms is the Fermi level and th the thermal energy kT. A trap with relaxation time tau captures at rate p/tau and emits at rate (1 − p)/tau; t is time. At depth x from the channel interface, tau = ts·exp(x/ls), taken as independent of energy. Here ts is the relaxation time at the interface and ls the length over which the tunnelling rate falls by a factor e. At angular frequency w = 2πf, a trap's occupation has the one-sided noise spectrum p(1 − p)·4·tau/(1 + (w·tau)²). The theorems are steps towards summing these spectra over independent traps spread uniformly in depth and energy.
-/

open Real

namespace OxideTrapsAndFNoiseIn

/-- For t > 0, the filling probability P(t) = p + (1 − p)·exp(−t/tau) satisfies the capture and emission rate equation dP/dt = (p/tau)(1 − P) − ((1 − p)/tau)P. -/
theorem exponential_relaxation_solves_trap_rate_equation (t tau p : ℝ) (ht : 0 < t) (htau : 0 < tau) (hp : 0 < p) :
    deriv (fun t ↦ p + (1 - p) * exp ((-t) / tau)) t = p / tau * (1 - (p + (1 - p) * exp ((-t) / tau))) - (1 - p) / tau * (p + (1 - p) * exp ((-t) / tau)) := by
  have hder : HasDerivAt (fun t ↦ p + (1 - p) * exp ((-t) / tau)) _ t :=
    (((hasDerivAt_id' _).fun_neg.div_const tau).exp.const_mul (1 - p)).const_add p
  rw [hder.deriv]
  ring

/-- The derivative of the Fermi function p with respect to the energy En, multiplied by −th, equals the occupation variance p(1 − p). -/
theorem fermi_function_derivative_gives_occupation_variance (th ms En : ℝ) (hth : 0 < th) (hms : 0 < ms) (hEn : 0 < En) :
    (-th) * deriv (fun En ↦ 1 / (1 + exp ((En - ms) / th))) En = 1 / (1 + exp ((En - ms) / th)) * (1 - 1 / (1 + exp ((En - ms) / th))) := by
  have hder : HasDerivAt (fun En ↦ 1 / (1 + exp ((En - ms) / th))) _ En :=
    (hasDerivAt_const _ 1).fun_div ((((hasDerivAt_id' _).sub_const ms).div_const th).exp.const_add 1) (by positivity)
  rw [hder.deriv]
  field_simp
  ring

/-- With tau = ts·exp(x/ls), the derivative of (4·ls/w)·arctan(w·tau) with respect to the depth x equals 4·tau/(1 + (w·tau)²), the Lorentzian factor in the spectrum of a trap at that depth. -/
theorem arctan_is_depth_antiderivative_of_trap_lorentzian (w x ls ts : ℝ) (hw : 0 < w) (hx : 0 < x) (hls : 0 < ls) (hts : 0 < ts) :
    deriv (fun x ↦ 4 * ls / w * arctan (w * ts * exp (x / ls))) x = 4 * ts * exp (x / ls) / (1 + (w * ts * exp (x / ls)) ^ 2) := by
  have hder : HasDerivAt (fun x ↦ 4 * ls / w * arctan (w * ts * exp (x / ls))) _ x :=
    (((hasDerivAt_id' _).div_const ls).exp.const_mul (w * ts)).arctan.const_mul (4 * ls / w)
  rw [hder.deriv]
  field_simp

end OxideTrapsAndFNoiseIn
